import Mathlib

/-!
# Ambipolar flux and ionisation balance in a diffusion-controlled plasma column

In a steady, quasi-neutral cylindrical plasma, electrons and singly charged ions share the density n and radial flux Gm. With inertia neglected, each force balance involves the radial electric field, pressure gradient and friction with the gas. Here g = dn/dr is the radial density gradient; fa and fb are mass times friction frequency for ions and electrons respectively. Temperatures are uniform and expressed as energies: te (or T as a variable) for electrons, ti for ions and gas.

Maxwellian electrons ionise atoms in single impacts, with a cross-section rising linearly above the threshold energy E0. The ionisation rate coefficient is then a constant times √T·(E0 + 2T)·exp(−E0/T). With electron friction neglected, the ambipolar diffusion coefficient is proportional to T + ti, so balancing ionisation against wall loss involves the rate coefficient divided by T + ti.
-/

open Real

namespace AmbipolarFluxAndIonisationBalanceIn

/-- For positive temperatures, friction coefficients and density gradient g, the ambipolar flux Gm = −(te + ti)·g/(fa + fb) makes the electron and ion force balances give the same electric force density: −te·g − fb·Gm = ti·g + fa·Gm. -/
theorem ambipolar_flux_equates_electric_force_terms (te ti fa fb g Gm : ℝ) (hte : 0 < te) (hti : 0 < ti) (hfa : 0 < fa) (hfb : 0 < fb)
    (hg : 0 < g) (eGm : Gm = (-(te + ti)) * g / (fa + fb)) :
    (-te) * g - fb * Gm = ti * g + fa * Gm := by
  subst eGm
  field_simp
  ring

/-- For positive T, ti and E0, the logarithmic derivative of √T·(E0 + 2T)·exp(−E0/T)/(T + ti) with respect to the electron temperature T is 1/(2T) + 2/(E0 + 2T) + E0/T² − 1/(T + ti). The differentiated ratio is, up to a constant factor, the ionisation rate coefficient divided by the sum of the electron and ion temperatures. -/
theorem log_derivative_of_ionisation_rate_over_temperature_sum (ti E0 T : ℝ) (hti : 0 < ti) (hE0 : 0 < E0) (hT : 0 < T) :
    deriv (fun T ↦ log (√T * (E0 + 2 * T) * exp ((-E0) / T) / (T + ti))) T = 1 / (2 * T) + 2 / (E0 + 2 * T) + E0 / T ^ 2 - 1 / (T + ti) := by
  have hder : HasDerivAt (fun T ↦ log (√T * (E0 + 2 * T) * exp ((-E0) / T) / (T + ti))) _ T :=
    (((((hasDerivAt_id' _).sqrt (by positivity)).fun_mul (((hasDerivAt_id' _).const_mul 2).const_add E0)).fun_mul ((hasDerivAt_const _ (-E0)).fun_div (hasDerivAt_id' _) (by positivity)).exp).fun_div ((hasDerivAt_id' _).add_const ti) (by positivity)).log (by positivity)
  rw [hder.deriv]
  field_simp
  rw [Real.sq_sqrt (by positivity)]
  ring

end AmbipolarFluxAndIonisationBalanceIn
